import Mathlib

/-!
# Trap-filled voltage limit of an iron-doped GaInAsP layer

A uniform planar GaInAsP layer of thickness L lies between two n-type contacts. It is neutral before injection and holds N empty deep acceptors per volume, each able to take one electron. With iron acceptor density a and net shallow donor density d < a, N = a − d. The trap-filled limit V_TFL = qNL²/(2ε) is the voltage across the layer with all acceptors filled, no free electrons and zero field at the injecting contact; q is the elementary charge.

In the slope theorem, k = q/ε, with ε the permittivity; in the response theorems, k = q and w = ε. The filled layer without free electrons has the potential φ(x) = vx/L − (q/ε)Nx(L − x)/2, where x is the distance from the injecting contact and v the applied voltage. The ratio u is v/V_TFL.
-/

open Real

namespace TrapFilledVoltageLimitOfAn

/-- In the filled layer, the slope dφ/dx of the potential at the injecting contact is (v − V_TFL)/L. -/
theorem potential_slope_at_injecting_contact (L N k v : ℝ) (hL : 0 < L) (hN : 0 < N) (hk : 0 < k) (hv : 0 < v) :
    deriv (fun x ↦ v * x / L - k * N * x * (L - x) / 2) 0 = (v - k * N * L ^ 2 / 2) / L := by
  have hder : HasDerivAt (fun x ↦ v * x / L - k * N * x * (L - x) / 2) _ 0 :=
    (((hasDerivAt_id' _).const_mul v).div_const L).fun_sub ((((hasDerivAt_id' _).const_mul (k * N)).fun_mul ((hasDerivAt_id' _).const_sub L)).div_const 2)
  rw [hder.deriv]
  field_simp
  ring

/-- For 0 < u ≤ 1, the potential of the filled layer at x = L(1 − u)/2, divided by V_TFL, is −(1 − u)²/4. -/
theorem scaled_potential_in_filled_layer (u : ℝ) (hu : 0 < u) :
    ((1 - u) / 2) ^ 2 - (1 - u) * ((1 - u) / 2) = (-(1 - u) ^ 2) / 4 := by
  ring

/-- The relative response of the limit to the thickness, (L/V_TFL) · ∂V_TFL/∂L at fixed N and w, is 2. -/
theorem relative_response_to_thickness (L N k w : ℝ) (hL : 0 < L) (hN : 0 < N) (hk : 0 < k) (hw : 0 < w) :
    L * deriv (fun L ↦ k * N * L ^ 2 / (2 * w)) L / (k * N * L ^ 2 / (2 * w)) = 2 := by
  have hder : HasDerivAt (fun L ↦ k * N * L ^ 2 / (2 * w)) _ L :=
    (((hasDerivAt_id' _).fun_pow 2).const_mul (k * N)).div_const (2 * w)
  rw [hder.deriv]
  field_simp
  ring

/-- The relative response of the limit to the iron density, (a/V_TFL) · ∂V_TFL/∂a at fixed d, L and w, is a/(a − d). -/
theorem relative_response_to_iron_density (L k a d w : ℝ) (hL : 0 < L) (hk : 0 < k) (ha : 0 < a) (hd : 0 < d) (hw : 0 < w)
    (hne : k * (a - d) * L ^ 2 / (2 * w) ≠ 0) (hne1 : a - d ≠ 0) :
    a * deriv (fun a ↦ k * (a - d) * L ^ 2 / (2 * w)) a / (k * (a - d) * L ^ 2 / (2 * w)) = a / (a - d) := by
  have hder : HasDerivAt (fun a ↦ k * (a - d) * L ^ 2 / (2 * w)) _ a :=
    ((((hasDerivAt_id' _).sub_const d).const_mul k).mul_const (L ^ 2)).div_const (2 * w)
  rw [hder.deriv]
  field_simp

/-- The relative response of the limit to the net donor density, (d/V_TFL) · ∂V_TFL/∂d at fixed a, L and w, is −d/(a − d). -/
theorem relative_response_to_donor_density (L k a d w : ℝ) (hL : 0 < L) (hk : 0 < k) (ha : 0 < a) (hd : 0 < d) (hw : 0 < w)
    (hne : k * (a - d) * L ^ 2 / (2 * w) ≠ 0) (hne1 : a - d ≠ 0) :
    d * deriv (fun d ↦ k * (a - d) * L ^ 2 / (2 * w)) d / (k * (a - d) * L ^ 2 / (2 * w)) = (-d) / (a - d) := by
  have hder : HasDerivAt (fun d ↦ k * (a - d) * L ^ 2 / (2 * w)) _ d :=
    ((((hasDerivAt_id' _).const_sub a).const_mul k).mul_const (L ^ 2)).div_const (2 * w)
  rw [hder.deriv]
  field_simp

/-- The relative response of the limit to the permittivity, (w/V_TFL) · ∂V_TFL/∂w at fixed N and L, is −1. -/
theorem relative_response_to_permittivity (L N k w : ℝ) (hL : 0 < L) (hN : 0 < N) (hk : 0 < k) (hw : 0 < w) :
    w * deriv (fun w ↦ k * N * L ^ 2 / (2 * w)) w / (k * N * L ^ 2 / (2 * w)) = -1 := by
  have hder : HasDerivAt (fun w ↦ k * N * L ^ 2 / (2 * w)) _ w :=
    (hasDerivAt_const _ (k * N * L ^ 2)).fun_div ((hasDerivAt_id' _).const_mul 2) (by positivity)
  rw [hder.deriv]
  field_simp
  ring

end TrapFilledVoltageLimitOfAn
